import Mathlib

/-!
# Apparent fluence exponent of hot-electron desorption

A femtosecond pulse deposits fluence f in a metal's electrons, heating an adsorbate that desorbs at rate r = ν·exp(−B/Ta). Ta is the adsorbate temperature, with peak Tm; B = E/k_B; barrier E and prefactor ν are constant. The apparent exponent is f·d(ln r)/df for the peak rate.

In a one-mode model, the electrons (temperature Te, volumetric heat capacity γTe, layer thickness d) cool as Te = A·exp(−k·t), with time t and cooling rate k. The adsorbate mode has friction rate q and energy k_B·x. Temperatures start at zero unless an initial temperature Z appears.

The meaning of A varies. In Tm = A·√f it is the assumed proportionality constant; in A·exp(−k·t), the peak electron temperature; in √(A/f) = B/Tm, a characteristic fluence; in the peak electron temperature √(Z² + A·f), it equals 2/(γd).
-/

open Real

namespace ApparentFluenceExponentOfHotElectron

/-- For an Arrhenius rate at the peak adsorbate temperature Tm = A·√f, the apparent exponent is B/(2·A·√f), that is, E/(2·k_B·Tm). -/
theorem apparent_exponent_of_peak_rate (f A B : ℝ) (hf : 0 < f) (hA : 0 < A) (hB : 0 < B) :
    f * deriv (fun f ↦ log (exp ((-B) / (A * √f)))) f = B / (2 * A * √f) := by
  have hder : HasDerivAt (fun f ↦ log (exp ((-B) / (A * √f)))) _ f :=
    ((hasDerivAt_const _ (-B)).fun_div (((hasDerivAt_id' _).sqrt (by positivity)).const_mul A) (by positivity)).exp.log (by positivity)
  rw [hder.deriv]
  field_simp
  rw [Real.sq_sqrt (by positivity)]
  ring

/-- For Te = A·exp(−k·t), the square Te², which is proportional to the electronic energy, obeys d(Te²)/dt = −2k·Te². -/
theorem squared_electron_temperature_decay (k t A : ℝ) (hk : 0 < k) (ht : 0 < t) (hA : 0 < A) :
    deriv (fun t ↦ (A * exp ((-k) * t)) ^ 2) t = (-2) * k * (A * exp ((-k) * t)) ^ 2 := by
  have hder : HasDerivAt (fun t ↦ (A * exp ((-k) * t)) ^ 2) _ t :=
    (((hasDerivAt_id' _).const_mul (-k)).exp.const_mul A).fun_pow 2
  rw [hder.deriv]
  ring

/-- The derivative with respect to Ta of exp(−x/Ta)/Ta, which is k_B times the Boltzmann energy distribution of the mode, equals this same function times (x/Ta − 1)/Ta. -/
theorem boltzmann_distribution_temperature_derivative (x Ta : ℝ) (hx : 0 < x) (hTa : 0 < Ta) :
    deriv (fun Ta ↦ exp ((-x) / Ta) / Ta) Ta = exp ((-x) / Ta) / Ta * (x / Ta - 1) / Ta := by
  have hder : HasDerivAt (fun Ta ↦ exp ((-x) / Ta) / Ta) _ Ta :=
    ((hasDerivAt_const _ (-x)).fun_div (hasDerivAt_id' _) (by positivity)).exp.fun_div (hasDerivAt_id' _) (by positivity)
  rw [hder.deriv]
  field_simp
  ring

/-- For q ≠ k, the adsorbate temperature Ta = A·q·(exp(−k·t) − exp(−q·t))/(q − k) satisfies dTa/dt = q·(Te − Ta), with Te = A·exp(−k·t). -/
theorem adsorbate_temperature_solves_relaxation_equation (q k t A : ℝ) (hq : 0 < q) (hk : 0 < k) (ht : 0 < t) (hA : 0 < A) (hne : q - k ≠ 0) :
    deriv (fun t ↦ A * q * (exp ((-k) * t) - exp ((-q) * t)) / (q - k)) t = q * (A * exp ((-k) * t) - A * q * (exp ((-k) * t) - exp ((-q) * t)) / (q - k)) := by
  have hder : HasDerivAt (fun t ↦ A * q * (exp ((-k) * t) - exp ((-q) * t)) / (q - k)) _ t :=
    ((((hasDerivAt_id' _).const_mul (-k)).exp.fun_sub ((hasDerivAt_id' _).const_mul (-q)).exp).const_mul (A * q)).div_const (q - k)
  rw [hder.deriv]
  field_simp
  ring

/-- If the peak rate obeys ln(r/ν) = −√(A/f), with characteristic fluence A, the apparent exponent is √(A/f)/2. -/
theorem apparent_exponent_from_characteristic_fluence (f A : ℝ) (hf : 0 < f) (hA : 0 < A) :
    f * deriv (fun f ↦ -√(A / f)) f = √(A / f) / 2 := by
  have hder : HasDerivAt (fun f ↦ -√(A / f)) _ f :=
    (((hasDerivAt_const _ A).fun_div (hasDerivAt_id' _) (by positivity)).sqrt (by positivity)).fun_neg
  rw [hder.deriv]
  grind

/-- For an adsorbate that starts at temperature Z and follows the electrons instantly, so that Tm = √(Z² + A·f), the apparent exponent f·d(−B/Tm)/df equals B/(2·Tm)·(1 − Z²/Tm²). -/
theorem apparent_exponent_with_initial_temperature (f A B Z : ℝ) (hf : 0 < f) (hA : 0 < A) (hB : 0 < B) (hZ : 0 < Z) :
    f * deriv (fun f ↦ (-B) / √(Z ^ 2 + A * f)) f = B / (2 * √(Z ^ 2 + A * f)) * (1 - Z ^ 2 / (Z ^ 2 + A * f)) := by
  have hder : HasDerivAt (fun f ↦ (-B) / √(Z ^ 2 + A * f)) _ f :=
    (hasDerivAt_const _ (-B)).fun_div ((((hasDerivAt_id' _).const_mul A).const_add (Z ^ 2)).sqrt (by positivity)) (by positivity)
  rw [hder.deriv]
  field_simp
  rw [Real.sq_sqrt (by positivity)]
  ring

end ApparentFluenceExponentOfHotElectron
